import Mathlib

/-!
# Quadratic interpolation for second-order ENO slopes of a level-set function

A level-set function φ describes the cross-section of a rounded SiO₂ shoulder at a trench mouth and is negative inside the oxide. At fixed height and time it is sampled along the horizontal direction on a uniform grid of spacing q. The sample at the node where the slope is sought is fi. The samples one and two spacings to the left are fm and fmm, and the one a spacing to the right is fp. The spacing and the samples are taken as positive. With x the horizontal position measured from the node of fi, the left-biased ENO slope comes from the quadratic fi + x(fi − fm)/q + c·x(x + q)/2. Here c is a second difference: (fp − 2fi + fm)/q² for the centred choice, (fi − 2fm + fmm)/q² for the upwind choice.
-/

open Real

namespace QuadraticInterpolationForSecondOrderEno

/-- With the centred second difference, the quadratic evaluated one grid spacing to the right of the node of fi equals the sample fp there. -/
theorem centred_quadratic_matches_right_node (q fi fm fp : ℝ) (hq : 0 < q) (hfi : 0 < fi) (hfm : 0 < fm) (hfp : 0 < fp) :
    fi + q * (fi - fm) / q + q * (q + q) * (fp - 2 * fi + fm) / (2 * q ^ 2) = fp := by
  field_simp
  ring

/-- With the upwind second difference, the quadratic evaluated two grid spacings to the left of the node of fi equals the sample fmm there. -/
theorem upwind_quadratic_matches_second_left_node (q fi fm fmm : ℝ) (hq : 0 < q) (hfi : 0 < fi) (hfm : 0 < fm) (hfmm : 0 < fmm) :
    fi + (-2) * q * (fi - fm) / q + (-2) * q * ((-2) * q + q) * (fi - 2 * fm + fmm) / (2 * q ^ 2) = fmm := by
  field_simp
  ring

/-- The derivative of the upwind quadratic with respect to x, taken at the node of fi, is the one-sided three-point slope (3fi − 4fm + fmm)/(2q). -/
theorem upwind_quadratic_slope_at_node (q fi fm fmm : ℝ) (hq : 0 < q) (hfi : 0 < fi) (hfm : 0 < fm) (hfmm : 0 < fmm) :
    deriv (fun x ↦ fi + x * (fi - fm) / q + x * (x + q) * (fi - 2 * fm + fmm) / (2 * q ^ 2)) 0 = (3 * fi - 4 * fm + fmm) / (2 * q) := by
  have hder : HasDerivAt (fun x ↦ fi + x * (fi - fm) / q + x * (x + q) * (fi - 2 * fm + fmm) / (2 * q ^ 2)) _ 0 :=
    ((((hasDerivAt_id' _).mul_const (fi - fm)).div_const q).const_add fi).fun_add ((((hasDerivAt_id' _).fun_mul ((hasDerivAt_id' _).add_const q)).mul_const (fi - 2 * fm + fmm)).div_const (2 * q ^ 2))
  rw [hder.deriv]
  field_simp
  ring

end QuadraticInterpolationForSecondOrderEno
